import Mathlib

/-!
# Acceptor occupation and hole deficit in a compensated p-type semiconductor

A p-type semiconductor in thermal equilibrium has a parabolic, nondegenerate valence band, acceptors that are neutral or singly negative, and donors that each carry one positive charge. N is the total acceptor concentration. w is the statistical weight of the neutral acceptor state divided by that of the negative state; u and f are the heights of the acceptor level and the Fermi level above the valence edge, each divided by kT. With V the effective density of states of the valence band, the mass-action concentration is p₁ = (V/w)·exp(−u).

In the hole-deficit theorem, M is the donor concentration, conduction electrons are neglected, and the hole concentration is (1 − d)(N − M), so d is the relative hole deficit. In the derivative theorem, V instead denotes p₁, M the net acceptor concentration (acceptors minus donors), and x the hole concentration divided by M.
-/

open Real

namespace AcceptorOccupationAndHoleDeficitIn

/-- The ratio of neutral to negative acceptors, written as w·exp(u − f), equals the hole concentration V·exp(−f) divided by the mass-action concentration p₁. -/
theorem acceptor_occupation_ratio_eq_hole_ratio (w V u f : ℝ) (hw : 0 < w) (hV : 0 < V) (hu : 0 < u) (hf : 0 < f) :
    w * exp (u - f) = V * exp (-f) / (V / w * exp (-u)) := by
  simp only [Real.exp_add, Real.exp_sub, Real.exp_neg]
  field_simp

/-- For the hole concentration p = (1 − d)(N − M), the mass-action expression p(p + M)/(N − M − p) equals (1 − d)(N − d(N − M))/d. -/
theorem mass_action_expression_in_hole_deficit (d N M : ℝ) (hd : 0 < d) (hN : 0 < N) (hM : 0 < M) (hne : N - M - (1 - d) * (N - M) ≠ 0) :
    (1 - d) * (N - M) * ((1 - d) * (N - M) + M) / (N - M - (1 - d) * (N - M)) = (1 - d) * (N - d * (N - M)) / d := by
  grind

/-- The neutral-acceptor concentration in units of the net acceptor concentration, N·x/(V + M·x), has the derivative N·V/(V + M·x)² with respect to the scaled hole concentration x. -/
theorem deriv_neutral_acceptor_share (x N M V : ℝ) (hx : 0 < x) (hN : 0 < N) (hM : 0 < M) (hV : 0 < V) :
    deriv (fun x ↦ N * x / (V + M * x)) x = N * V / (V + M * x) ^ 2 := by
  have hder : HasDerivAt (fun x ↦ N * x / (V + M * x)) _ x :=
    ((hasDerivAt_id' _).const_mul N).fun_div (((hasDerivAt_id' _).const_mul M).const_add V) (by positivity)
  rw [hder.deriv]
  ring

end AcceptorOccupationAndHoleDeficitIn
